import Mathlib

/-!
# Silane uptake in a granule bed of finite capacity

Nitrogen carrying silane enters a fresh copper oxide bed in plug flow at constant superficial velocity u. Uptake is irreversible, with rate k·c·(1 − q/q_s) per bed volume, where c is the silane concentration in the gas, q the loading, q_s the capacity and k the uptake coefficient. The inlet concentration is c₀.

N is k/u times the depth, and tau is k·c₀/q_s times the time since silane-bearing gas first reached that depth. X = c/c₀ is the relative gas concentration, and w = 1 − q/q_s is the free fraction of the capacity.

For a feed diluted with nitrogen at constant silane flow, x is the factor by which the total flow grows, and z is the undiluted inlet concentration divided by the outlet limit. The minimum depth of the fresh bed is then x·ln(z/x), in units of the undiluted u/k.
-/

open Real

namespace SilaneUptakeInAGranuleBed

/-- The derivative of the potential ln(e^tau + e^N − 1) with respect to the dimensionless time tau is the relative gas concentration X = e^tau/(e^tau + e^N − 1). -/
theorem deriv_potential_wrt_time_eq_gas_concentration (N tau X : ℝ) (hN : 0 < N) (htau : 0 < tau) (hne : exp tau + exp N - 1 ≠ 0)
    (eX : X = exp tau / (exp tau + exp N - 1)) :
    deriv (fun tau ↦ log (exp tau + exp N - 1)) tau = X := by
  subst eX
  have hder : HasDerivAt (fun tau ↦ log (exp tau + exp N - 1)) _ tau :=
    (((hasDerivAt_id' _).exp.add_const (exp N)).sub_const 1).log hne
  rw [hder.deriv]
  ring

/-- The derivative of the same potential with respect to the dimensionless depth N is the free capacity fraction w = e^N/(e^tau + e^N − 1). -/
theorem deriv_potential_wrt_depth_eq_free_capacity (N tau w : ℝ) (hN : 0 < N) (htau : 0 < tau) (hne : exp tau + exp N - 1 ≠ 0)
    (ew : w = exp N / (exp tau + exp N - 1)) :
    deriv (fun N ↦ log (exp tau + exp N - 1)) N = w := by
  subst ew
  have hder : HasDerivAt (fun N ↦ log (exp tau + exp N - 1)) _ N :=
    (((hasDerivAt_id' _).exp.const_add (exp tau)).sub_const 1).log hne
  rw [hder.deriv]
  ring

/-- The expressions for X and w satisfy the silane balance of the gas, ∂X/∂N = −X·w. -/
theorem gas_concentration_satisfies_gas_balance (N tau X w : ℝ) (hN : 0 < N) (htau : 0 < tau) (hne : exp tau + exp N - 1 ≠ 0)
    (eX : X = exp tau / (exp tau + exp N - 1)) (ew : w = exp N / (exp tau + exp N - 1)) :
    deriv (fun N ↦ exp tau / (exp tau + exp N - 1)) N = (-X) * w := by
  subst ew eX
  have hder : HasDerivAt (fun N ↦ exp tau / (exp tau + exp N - 1)) _ N :=
    (hasDerivAt_const _ (exp tau)).fun_div (((hasDerivAt_id' _).exp.const_add (exp tau)).sub_const 1) hne
  rw [hder.deriv]
  field_simp
  ring

/-- The expressions for X and w satisfy the silane balance of the solid, ∂w/∂tau = −X·w. -/
theorem free_capacity_satisfies_solid_balance (N tau X w : ℝ) (hN : 0 < N) (htau : 0 < tau) (hne : exp tau + exp N - 1 ≠ 0)
    (eX : X = exp tau / (exp tau + exp N - 1)) (ew : w = exp N / (exp tau + exp N - 1)) :
    deriv (fun tau ↦ exp N / (exp tau + exp N - 1)) tau = (-X) * w := by
  subst ew eX
  have hder : HasDerivAt (fun tau ↦ exp N / (exp tau + exp N - 1)) _ tau :=
    (hasDerivAt_const _ (exp N)).fun_div (((hasDerivAt_id' _).exp.add_const (exp N)).sub_const 1) hne
  rw [hder.deriv]
  field_simp
  ring

/-- At the bed inlet, N = 0, the expression for the relative gas concentration X equals 1. -/
theorem gas_concentration_at_inlet_eq_one (tau : ℝ) (htau : 0 < tau) (hne : exp tau + exp 0 - 1 ≠ 0) :
    exp tau / (exp tau + exp 0 - 1) = 1 := by
  norm_num

/-- At tau = 0, when silane-bearing gas first arrives, the expression for the free capacity fraction w equals 1. -/
theorem free_capacity_at_first_arrival_eq_one (N : ℝ) (hN : 0 < N) (hne : exp 0 + exp N - 1 ≠ 0) :
    exp N / (exp 0 + exp N - 1) = 1 := by
  norm_num

/-- At fixed depth, the relative gas concentration X changes with tau at the rate e^tau·(e^N − 1)/(e^tau + e^N − 1)². -/
theorem deriv_gas_concentration_wrt_time (N tau : ℝ) (hN : 0 < N) (htau : 0 < tau) (hne : exp tau + exp N - 1 ≠ 0)
    (hne1 : (exp tau + exp N - 1) ^ 2 ≠ 0) :
    deriv (fun tau ↦ exp tau / (exp tau + exp N - 1)) tau = exp tau * (exp N - 1) / (exp tau + exp N - 1) ^ 2 := by
  have hder : HasDerivAt (fun tau ↦ exp tau / (exp tau + exp N - 1)) _ tau :=
    (hasDerivAt_id' _).exp.fun_div (((hasDerivAt_id' _).exp.add_const (exp N)).sub_const 1) hne
  rw [hder.deriv]
  ring

/-- The derivative of the fresh bed's minimum depth x·ln(z/x), in units of the undiluted u/k, with respect to the flow factor x is ln(z/x) − 1. -/
theorem deriv_minimum_depth_wrt_dilution_factor (x z : ℝ) (hx : 0 < x) (hz : 0 < z) :
    deriv (fun x ↦ x * log (z / x)) x = log (z / x) - 1 := by
  have hder : HasDerivAt (fun x ↦ x * log (z / x)) _ x :=
    (hasDerivAt_id' _).fun_mul (((hasDerivAt_const _ z).fun_div (hasDerivAt_id' _) (by positivity)).log (by positivity))
  rw [hder.deriv]
  field_simp
  ring

end SilaneUptakeInAGranuleBed
